import Mathlib

/-!
# Core relaxation in a model of thallium: derivatives with respect to the 6s exponent

Thallium is modelled, in Hartree atomic units, as a 6s pair (the core) plus one 6p electron, with normalised nodeless orbitals proportional to exp(−z·r) and r·cos θ·exp(−y·r). Here z > 0 is the 6s exponent, y > 0 the 6p exponent and r > 0 the distance from the nucleus. A radiative potential changes z and thereby shifts the 6p level at first order.

Three closed forms are taken as given. One 6s electron produces the repulsive potential Φ = (1 − (1 + z·r)·exp(−2z·r))/r. The 6s–6p Coulomb integral is J = y/2 − y⁵(3z + y)/(2(z + y)⁵), and the exchange integral is K = 28z³y⁵/(3(z + y)⁷).

The core contributes 2J − K to the 6p energy. The symbols uHf and uXf denote the Coulomb (Hartree) part ∂(2J)/∂z and the exchange part ∂(−K)/∂z of that energy's derivative with respect to z at fixed y.
-/

open Real

namespace CoreRelaxationInAModelOf

/-- At fixed 6p exponent y, the Coulomb energy 2J of the 6p electron with the 6s pair has derivative uHf = 2y⁵(6z + y)/(z + y)⁶ with respect to the 6s exponent z. -/
theorem valence_coulomb_energy_deriv_core_exponent (z y uHf : ℝ) (hz : 0 < z) (hy : 0 < y)
    (euHf : uHf = 2 * y ^ 5 * (6 * z + y) / (z + y) ^ 6) :
    deriv (fun z ↦ 2 * (y / 2 - y ^ 5 * (3 * z + y) / (2 * (z + y) ^ 5))) z = uHf := by
  subst euHf
  have hder : HasDerivAt (fun z ↦ 2 * (y / 2 - y ^ 5 * (3 * z + y) / (2 * (z + y) ^ 5))) _ z :=
    ((((((hasDerivAt_id' _).const_mul 3).add_const y).const_mul (y ^ 5)).fun_div ((((hasDerivAt_id' _).add_const y).fun_pow 5).const_mul 2) (by positivity)).const_sub (y / 2)).const_mul 2
  rw [hder.deriv]
  field_simp
  ring

/-- At fixed 6p exponent y, the exchange energy −K of the 6p electron with the 6s electron of equal spin has derivative uXf = 28y⁵z²(4z − 3y)/(3(z + y)⁸) with respect to the 6s exponent z. -/
theorem valence_exchange_energy_deriv_core_exponent (z y uXf : ℝ) (hz : 0 < z) (hy : 0 < y)
    (euXf : uXf = 28 * y ^ 5 * z ^ 2 * (4 * z - 3 * y) / (3 * (z + y) ^ 8)) :
    deriv (fun z ↦ -(28 * z ^ 3 * y ^ 5 / (3 * (z + y) ^ 7))) z = uXf := by
  subst euXf
  have hder : HasDerivAt (fun z ↦ -(28 * z ^ 3 * y ^ 5 / (3 * (z + y) ^ 7))) _ z :=
    (((((hasDerivAt_id' _).fun_pow 3).const_mul 28).mul_const (y ^ 5)).fun_div ((((hasDerivAt_id' _).add_const y).fun_pow 7).const_mul 3) (by positivity)).fun_neg
  rw [hder.deriv]
  field_simp
  ring

/-- At fixed radius r, the Hartree potential 2Φ of the 6s pair has derivative 2(1 + 2z·r)·exp(−2z·r) with respect to the 6s exponent z. -/
theorem core_hartree_potential_deriv_core_exponent (z r : ℝ) (hz : 0 < z) (hr : 0 < r) :
    deriv (fun z ↦ 2 * ((1 - (1 + z * r) * exp ((-2) * z * r)) / r)) z = 2 * (1 + 2 * z * r) * exp ((-2) * z * r) := by
  have hder : HasDerivAt (fun z ↦ 2 * ((1 - (1 + z * r) * exp ((-2) * z * r)) / r)) _ z :=
    ((((((hasDerivAt_id' _).mul_const r).const_add 1).fun_mul (((hasDerivAt_id' _).const_mul (-2)).mul_const r).exp).const_sub 1).div_const r).const_mul 2
  rw [hder.deriv]
  field_simp
  ring

end CoreRelaxationInAModelOf
